import Mathlib

/-!
# Scaled ion motion in an oscillating Child-law sheath

An ion of mass M and charge e enters a collisionless sheath of fixed width s from rest. The potential at distance x from the edge is −(V₀ + V₁ sin ωt)(x/s)^(4/3). Primes denote derivatives with respect to time in units of τ = 3s√(M/(2eV₀)), the transit time for V₁ = 0.

In the theorems, w = ξ^(1/3) with ξ = x/s, p = w′, ep = V₁/V₀ is the modulation depth, and th = ωt is the voltage phase; w, p and ep are positive. Newton's law reads ξ″ = 6(1 + ep sin th)w, or in terms of w, w″ = 2(1 + ep sin th − p²)/w. The potential's shape factor is g = w⁴. The left sides of the theorems are chain-rule expressions (∂F/∂w)p + (∂F/∂p)w″ with this w″ inserted, for F = ξ′ = 3w²p and F = g′ = 4w³p.
-/

open Real

namespace ScaledIonMotionInAnOscillating

/-- With w″ = 2(1 + ep sin th − p²)/w, the chain-rule derivative of the scaled velocity ξ′ = 3w²p equals 6(1 + ep sin th)w, the scaled electric force on the ion. -/
theorem scaled_acceleration_from_equation_for_w (w p ep th : ℝ) (hw : 0 < w) (hp : 0 < p) (hep : 0 < ep) :
    deriv (fun w ↦ 3 * w ^ 2 * p) w * p + deriv (fun p ↦ 3 * w ^ 2 * p) p * 2 * (1 + ep * sin th - p ^ 2) / w = 6 * (1 + ep * sin th) * w := by
  have hder1 : HasDerivAt (fun w ↦ 3 * w ^ 2 * p) _ w :=
    (((hasDerivAt_id' _).fun_pow 2).const_mul 3).mul_const p
  have hder2 : HasDerivAt (fun p ↦ 3 * w ^ 2 * p) _ p :=
    (hasDerivAt_id' _).const_mul (3 * w ^ 2)
  rw [hder1.deriv, hder2.deriv]
  field_simp
  ring

/-- With w″ = 2(1 + ep sin th − p²)/w, the chain-rule derivative of g′ = 4w³p, the rate of change of the potential's shape factor along the trajectory, equals 4w²(p² + 2) + 8 ep w² sin th. -/
theorem shape_factor_second_derivative_along_trajectory (w p ep th : ℝ) (hw : 0 < w) (hp : 0 < p) (hep : 0 < ep) :
    deriv (fun w ↦ 4 * w ^ 3 * p) w * p + deriv (fun p ↦ 4 * w ^ 3 * p) p * 2 * (1 + ep * sin th - p ^ 2) / w = 4 * w ^ 2 * (p ^ 2 + 2) + 8 * ep * w ^ 2 * sin th := by
  have hder1 : HasDerivAt (fun w ↦ 4 * w ^ 3 * p) _ w :=
    (((hasDerivAt_id' _).fun_pow 3).const_mul 4).mul_const p
  have hder2 : HasDerivAt (fun p ↦ 4 * w ^ 3 * p) _ p :=
    (hasDerivAt_id' _).const_mul (4 * w ^ 3)
  rw [hder1.deriv, hder2.deriv]
  field_simp
  ring

end ScaledIonMotionInAnOscillating
